import Mathlib

/-!
# Phonon heat conduction along a thin film

A film of thickness d carries heat along its plane under a uniform temperature gradient. The phonons are gray and isotropic, and they follow the Boltzmann equation in the relaxation-time approximation, to first order in the gradient. Each surface reflects a fraction p of them specularly and emits the rest at local equilibrium.

z is the distance from the lower surface, L the bulk mean free path, and mu the cosine of the angle between phonon velocity and film normal, positive for phonons leaving the lower surface. g is the deviation of the phonon energy density per solid angle from local equilibrium, and g0 is its value in the bulk for the same direction. A is the amplitude of the surface correction relative to g0. Further, w = exp(−d/(L mu)) and s = d/(L mu).
-/

open Real

namespace PhononHeatConductionAlongAThin

/-- The deviation g = g0 (1 − A exp(−z/(L mu))) satisfies the Boltzmann equation L mu ∂g/∂z + g = g0. -/
theorem film_deviation_satisfies_boltzmann_equation (mu z L A g0 g : ℝ) (hmu : 0 < mu) (hz : 0 < z) (hL : 0 < L) (hA : 0 < A) (hg0 : 0 < g0)
    (eg : g = g0 * (1 - A * exp ((-z) / (L * mu)))) :
    L * mu * deriv (fun z ↦ g0 * (1 - A * exp ((-z) / (L * mu)))) z + g = g0 := by
  subst eg
  have hder : HasDerivAt (fun z ↦ g0 * (1 - A * exp ((-z) / (L * mu)))) _ z :=
    ((((hasDerivAt_id' _).fun_neg.div_const (L * mu)).exp.const_mul A).const_sub 1).const_mul g0
  rw [hder.deriv]
  field_simp
  ring

/-- With A = (1 − p)/(1 − p w), the deviation 1 − A of the phonons leaving a surface is p times the deviation 1 − A w of those arriving, both in units of g0. -/
theorem surface_amplitude_satisfies_partly_specular_condition (p w : ℝ) (hp : 0 < p) (hw : 0 < w) (hne : 1 - p * w ≠ 0) :
    1 - (1 - p) / (1 - p * w) = p * (1 - w * (1 - p) / (1 - p * w)) := by
  field_simp
  ring

/-- For fully diffuse surfaces, the thickness average of g/g0 is 1 − (1 − exp(−s))/s. Its difference from s/(s + 2), multiplied by s(s + 2), is 2s − (s + 2)(1 − exp(−s)), which equals s(1 + exp(−s)) − 2(1 − exp(−s)). -/
theorem diffuse_film_factor_bound_numerator_eq (s : ℝ) (hs : 0 < s) :
    2 * s - (s + 2) * (1 - exp (-s)) = s * (1 + exp (-s)) - 2 * (1 - exp (-s)) := by
  ring

end PhononHeatConductionAlongAThin
